import Mathlib

/-!
# Debye–Hückel screening: ionic atmosphere and sensitivities of fitted parameters

A dilute 1:1 salt is modelled as point ions in a dielectric continuum obeying the linearised Poisson–Boltzmann equation. Lengths are in nanometres; r is the distance from a central ion, k the inverse Debye screening length, q the elementary charge and kT the thermal energy. The ionic atmosphere's charge per unit radius is proportional to r·exp(−k·r). Half the difference between the unlike-ion and like-ion pair distribution functions is D(r) = (l_B/r)·exp(−k·r), with l_B the Bjerrum length.

A least-squares line through the points (rᵢ, ln(rᵢDᵢ)) has slope −k and gives l_B = exp(yy + k·rm), where rm is the mean of the radii rᵢ and yy the mean of ln(rᵢDᵢ). The inferred solvent permittivity is q²/(4π·kT·l_B). The inferred number density of each ion species, proportional to the salt concentration, is k²/(8π·l_B). Their logarithmic derivatives are the coefficients of first-order error propagation.
-/

open Real

namespace DebyeHCkelScreeningIonicAtmosphere

/-- For positive r and k, the radial charge profile r·exp(−k·r) of the ionic atmosphere has the derivative (1 − k·r)·exp(−k·r) with respect to r. -/
theorem deriv_radial_charge_profile (r k : ℝ) (hr : 0 < r) (hk : 0 < k) :
    deriv (fun r ↦ r * exp ((-k) * r)) r = (1 - k * r) * exp ((-k) * r) := by
  have hder : HasDerivAt (fun r ↦ r * exp ((-k) * r)) _ r :=
    (hasDerivAt_id' _).fun_mul ((hasDerivAt_id' _).const_mul (-k)).exp
  rw [hder.deriv]
  ring

/-- At fixed yy and rm, the logarithm of the inferred permittivity has the derivative −rm with respect to the inverse screening length k. -/
theorem deriv_log_permittivity_wrt_inverse_screening_length (k q kT rm yy : ℝ) (hk : 0 < k) (hq : 0 < q) (hkT : 0 < kT) (hrm : 0 < rm) :
    deriv (fun k ↦ log (q ^ 2 / (4 * π * kT * exp (yy + k * rm)))) k = -rm := by
  have hder : HasDerivAt (fun k ↦ log (q ^ 2 / (4 * π * kT * exp (yy + k * rm)))) _ k :=
    ((hasDerivAt_const _ (q ^ 2)).fun_div ((((hasDerivAt_id' _).mul_const rm).const_add yy).exp.const_mul (4 * π * kT)) (by positivity)).log (by positivity)
  rw [hder.deriv]
  field_simp
  ring

/-- At fixed k and rm, the logarithm of the inferred ion number density has the derivative −1 with respect to yy, the mean of ln(rᵢDᵢ). -/
theorem deriv_log_ion_density_wrt_mean_log_data (k rm yy : ℝ) (hk : 0 < k) (hrm : 0 < rm) :
    deriv (fun yy ↦ log (k ^ 2 / (8 * π * exp (yy + k * rm)))) yy = -1 := by
  have hder : HasDerivAt (fun yy ↦ log (k ^ 2 / (8 * π * exp (yy + k * rm)))) _ yy :=
    ((hasDerivAt_const _ (k ^ 2)).fun_div (((hasDerivAt_id' _).add_const (k * rm)).exp.const_mul (8 * π)) (by positivity)).log (by positivity)
  rw [hder.deriv]
  field_simp
  ring

/-- At fixed yy and rm, the logarithm of the inferred ion number density has the derivative 2/k − rm with respect to the inverse screening length k. -/
theorem deriv_log_ion_density_wrt_inverse_screening_length (k rm yy : ℝ) (hk : 0 < k) (hrm : 0 < rm) :
    deriv (fun k ↦ log (k ^ 2 / (8 * π * exp (yy + k * rm)))) k = 2 / k - rm := by
  have hder : HasDerivAt (fun k ↦ log (k ^ 2 / (8 * π * exp (yy + k * rm)))) _ k :=
    (((hasDerivAt_id' _).fun_pow 2).fun_div ((((hasDerivAt_id' _).mul_const rm).const_add yy).exp.const_mul (8 * π)) (by positivity)).log (by positivity)
  rw [hder.deriv]
  field_simp
  ring

end DebyeHCkelScreeningIonicAtmosphere
